import Mathlib

/-!
# Orientation dependence of the interaction between two axial quadrupoles

Two rigid, neutral, centrosymmetric molecules with non-overlapping charges carry axial quadrupole moments Θ_A and Θ_B along unit axes u_A and u_B. At centre-to-centre distance R, the leading multipole energy is U = K·f, with K = Θ_AΘ_B/(4πε₀R⁵) and a dimensionless orientation factor f, written fq. The angles tA and tB lie between each axis and the centre-to-centre vector, and ph is the dihedral angle, so u_A·u_B = cos tA cos tB + sin tA sin tB cos ph. The expanded expression for f in these angles is taken as given. The symbol ww stands for 4 cos tA cos tB − sin tA sin tB cos ph. For coplanar geometries (ph = 0, with signed angles), sg = tA + tB and dl = tA − tB, and f takes the form (3/16)(35 cos² sg + 10 cos sg cos dl + 3 cos² dl − 16).
-/

open Real

namespace OrientationDependenceOfTheInteractionBetween

/-- The expression (3/4)[1 − 5 cos² tA − 5 cos² tB + 35 cos² tA cos² tB − 20 cos tA cos tB (u_A·u_B) + 2 (u_A·u_B)²], with u_A·u_B written in the three angles, equals the expanded orientation factor f. -/
theorem orientation_factor_axis_product_form_eq_expanded (tA tB ph fq : ℝ)
    (efq : fq = 3 / 4 * (1 - 5 * (cos tA) ^ 2 - 5 * (cos tB) ^ 2 + 17 * (cos tA) ^ 2 * (cos tB) ^ 2 + 2 * (sin tA) ^ 2 * (sin tB) ^ 2 * (cos ph) ^ 2 - 16 * sin tA * cos tA * sin tB * cos tB * cos ph)) :
    3 / 4 * (1 - 5 * (cos tA) ^ 2 - 5 * (cos tB) ^ 2 + 35 * (cos tA) ^ 2 * (cos tB) ^ 2 - 20 * cos tA * cos tB * (cos tA * cos tB + sin tA * sin tB * cos ph) + 2 * (cos tA * cos tB + sin tA * sin tB * cos ph) ^ 2) = fq := by
  subst efq
  ring

/-- The orientation factor equals (3/4)(1 − 5 cos² tA − 5 cos² tB − 15 cos² tA cos² tB + 2 ww²), in which the dihedral angle enters only through ww². -/
theorem orientation_factor_completed_square (tA tB ph fq ww : ℝ)
    (efq : fq = 3 / 4 * (1 - 5 * (cos tA) ^ 2 - 5 * (cos tB) ^ 2 + 17 * (cos tA) ^ 2 * (cos tB) ^ 2 + 2 * (sin tA) ^ 2 * (sin tB) ^ 2 * (cos ph) ^ 2 - 16 * sin tA * cos tA * sin tB * cos tB * cos ph))
    (eww : ww = 4 * cos tA * cos tB - sin tA * sin tB * cos ph) :
    fq = 3 / 4 * (1 - 5 * (cos tA) ^ 2 - 5 * (cos tB) ^ 2 - 15 * (cos tA) ^ 2 * (cos tB) ^ 2 + 2 * ww ^ 2) := by
  subst eww efq
  ring

/-- At fixed tA and tB, the derivative of the orientation factor with respect to the dihedral angle ph is 3 ww sin tA sin tB sin ph. -/
theorem orientation_factor_deriv_dihedral (tA tB ph ww : ℝ) (eww : ww = 4 * cos tA * cos tB - sin tA * sin tB * cos ph) :
    deriv (fun ph ↦ 3 / 4 * (1 - 5 * (cos tA) ^ 2 - 5 * (cos tB) ^ 2 + 17 * (cos tA) ^ 2 * (cos tB) ^ 2 + 2 * (sin tA) ^ 2 * (sin tB) ^ 2 * (cos ph) ^ 2 - 16 * sin tA * cos tA * sin tB * cos tB * cos ph)) ph = 3 * ww * sin tA * sin tB * sin ph := by
  subst eww
  have hder : HasDerivAt (fun ph ↦ 3 / 4 * (1 - 5 * (cos tA) ^ 2 - 5 * (cos tB) ^ 2 + 17 * (cos tA) ^ 2 * (cos tB) ^ 2 + 2 * (sin tA) ^ 2 * (sin tB) ^ 2 * (cos ph) ^ 2 - 16 * sin tA * cos tA * sin tB * cos tB * cos ph)) _ ph :=
    (((((hasDerivAt_id' _).cos.fun_pow 2).const_mul (2 * (sin tA) ^ 2 * (sin tB) ^ 2)).const_add (1 - 5 * (cos tA) ^ 2 - 5 * (cos tB) ^ 2 + 17 * (cos tA) ^ 2 * (cos tB) ^ 2)).fun_sub ((hasDerivAt_id' _).cos.const_mul (16 * sin tA * cos tA * sin tB * cos tB))).const_mul (3 / 4)
  rw [hder.deriv]
  ring

/-- At fixed angle difference dl, the derivative of the coplanar form of the orientation factor with respect to the angle sum sg is −(15/8)(7 cos sg + cos dl) sin sg. -/
theorem coplanar_factor_deriv_angle_sum (sg dl : ℝ) :
    deriv (fun sg ↦ 3 / 16 * (35 * (cos sg) ^ 2 + 10 * cos sg * cos dl + 3 * (cos dl) ^ 2 - 16)) sg = (-15) / 8 * (7 * cos sg + cos dl) * sin sg := by
  have hder : HasDerivAt (fun sg ↦ 3 / 16 * (35 * (cos sg) ^ 2 + 10 * cos sg * cos dl + 3 * (cos dl) ^ 2 - 16)) _ sg :=
    ((((((hasDerivAt_id' _).cos.fun_pow 2).const_mul 35).fun_add (((hasDerivAt_id' _).cos.const_mul 10).mul_const (cos dl))).add_const (3 * (cos dl) ^ 2)).sub_const 16).const_mul (3 / 16)
  rw [hder.deriv]
  ring

/-- At fixed angle sum sg, the derivative of the coplanar form of the orientation factor with respect to the angle difference dl is −(3/8)(5 cos sg + 3 cos dl) sin dl. -/
theorem coplanar_factor_deriv_angle_difference (sg dl : ℝ) :
    deriv (fun dl ↦ 3 / 16 * (35 * (cos sg) ^ 2 + 10 * cos sg * cos dl + 3 * (cos dl) ^ 2 - 16)) dl = (-3) / 8 * (5 * cos sg + 3 * cos dl) * sin dl := by
  have hder : HasDerivAt (fun dl ↦ 3 / 16 * (35 * (cos sg) ^ 2 + 10 * cos sg * cos dl + 3 * (cos dl) ^ 2 - 16)) _ dl :=
    (((((hasDerivAt_id' _).cos.const_mul (10 * cos sg)).const_add (35 * (cos sg) ^ 2)).fun_add (((hasDerivAt_id' _).cos.fun_pow 2).const_mul 3)).sub_const 16).const_mul (3 / 16)
  rw [hder.deriv]
  ring

end OrientationDependenceOfTheInteractionBetween
